import Mathlib

/-!
# Single bonding and the dimerisation law for hard spheres with one conical site

Classical hard spheres of diameter σ each carry one attractive conical square-well site of half-angle θc and centre-to-centre range r_c. L = r_c/σ is the reduced range. A site holds at most one partner when sin θc ≤ 1/(2L) and L ≤ 2 cos 2θc; the first condition gives cos 2θc ≥ 1 − 1/(2L²). The fluid is then a mixture of monomers and dimers, and pairs with no molecule in common are treated as independent (Wertheim's first-order approximation).

y = ρΔ is the strength of association. Here ρ is the number density of all molecules, and the bond volume Δ is the volume integral of the orientation-averaged site Mayer function weighted by the hard-sphere radial distribution function. Xy is the fraction of unbonded molecules at strength y; its expression Xy = 2/(1 + √(1 + 4y)) is taken as a hypothesis.
-/

open Real

namespace SingleBondingAndTheDimerisationLaw

/-- For a reduced range L > 0, the expression 2(1 − 1/(2L²)) − L, which is 2 cos 2θc − L with cos 2θc replaced by its lower bound 1 − 1/(2L²), equals (L − 1)(1 + L − L²)/L². -/
theorem single_bonding_margin_bound_factorisation (L : ℝ) (hL : 0 < L) :
    2 * (1 - 1 / (2 * L ^ 2)) - L = (L - 1) * (1 + L - L ^ 2) / L ^ 2 := by
  field_simp
  ring

/-- For a strength of association y > 0, the unbonded fraction Xy = 2/(1 + √(1 + 4y)) satisfies the law of mass action 1 − Xy = y·Xy². -/
theorem unbonded_fraction_satisfies_mass_action (y Xy : ℝ) (hy : 0 < y) (eXy : Xy = 2 / (1 + √(1 + 4 * y))) :
    1 - Xy = y * Xy ^ 2 := by
  subst eXy
  grind

/-- For a strength of association y > 0, the unbonded fraction Xy = 2/(1 + √(1 + 4y)) also equals (√(1 + 4y) − 1)/(2y). -/
theorem dimerisation_law_two_forms_agree (y Xy : ℝ) (hy : 0 < y) (eXy : Xy = 2 / (1 + √(1 + 4 * y))) :
    Xy = (√(1 + 4 * y) - 1) / (2 * y) := by
  subst eXy
  grind

end SingleBondingAndTheDimerisationLaw
